import Mathlib

/-!
# Spin-fluctuation amplitudes and the ground-state magnetization of a weak ferromagnet

In a model itinerant ferromagnet, spin fluctuations have reduced wave vector x (wave vector over zone radius), static susceptibility 1/(2·TAs·(y + x²)) and damping energy 2π·T0s·x·(y + x²) per spin component. T0s and TAs are the two spin-fluctuation temperatures times Boltzmann's constant, and y is the reduced inverse susceptibility.

At zero temperature, s is half the moment per magnetic atom in Bohr magnetons, and ys is the reduced inverse susceptibility transverse to the moment; the longitudinal one is ys + s·dys/ds. A0s is the thermal fluctuation amplitude per spin component at the Curie point in zero field, divided by 3·T0s/TAs. The premises are that s² plus the zero-point and thermal amplitudes keeps the same sum at every temperature and field, and that the zero-point amplitude is linear in the reduced inverse susceptibility.
-/

open Real

namespace SpinFluctuationAmplitudesAndTheGround

/-- The product of the mode weight 3x²/π, the static susceptibility and the damping energy equals 3(T0s/TAs)x³. The reduced inverse susceptibility y cancels. -/
theorem mode_weight_times_susceptibility_times_damping (x y T0s TAs : ℝ) (hx : 0 < x) (hy : 0 < y) (hT0s : 0 < T0s) (hTAs : 0 < TAs) :
    3 * x ^ 2 / π * (1 / (2 * TAs * (y + x ^ 2))) * (2 * π * T0s * x * (y + x ^ 2)) = 3 * T0s / TAs * x ^ 3 := by
  field_simp

/-- The reduced inverse susceptibility ys = 2·TAs/(15·T0s)·s² − 2·A0s satisfies the zero-temperature condition that the total spin amplitude equals its value at the Curie point, with two transverse components and one longitudinal component. -/
theorem quadratic_inverse_susceptibility_satisfies_amplitude_conservation (s T0s TAs A0s ys : ℝ) (hs : 0 < s) (hT0s : 0 < T0s) (hTAs : 0 < TAs) (hA0s : 0 < A0s)
    (eys : ys = 2 * TAs / (15 * T0s) * s ^ 2 - 2 * A0s) :
    s ^ 2 - 3 * T0s / (2 * TAs) * (2 * ys + ys + s * deriv (fun s ↦ 2 * TAs / (15 * T0s) * s ^ 2 - 2 * A0s) s) = 9 * T0s / TAs * A0s := by
  subst eys
  have hder : HasDerivAt (fun s ↦ 2 * TAs / (15 * T0s) * s ^ 2 - 2 * A0s) _ s :=
    (((hasDerivAt_id' _).fun_pow 2).const_mul (2 * TAs / (15 * T0s))).sub_const (2 * A0s)
  rw [hder.deriv]
  field_simp
  ring

end SpinFluctuationAmplitudesAndTheGround
